import Mathlib

/-!
# Critical exponent relations from Widom homogeneity and the van der Waals fluid

Near a critical point, Widom homogeneity requires the singular potential to obey f(λ^aa·t, λ^bb·h) = λ·f(t,h), with t = (T−T_c)/T_c and ordering field h. The resulting exponents enter as hypotheses: alS = 2−1/aa (heat capacity, α), beS = (1−bb)/aa (order parameter, β), gaS = (2·bb−1)/aa (susceptibility, γ) and deS = bb/(1−bb) (critical isotherm, δ). The numbers s1, s2, s3, s4 are arbitrary positive values for α, β, γ, δ.

For the van der Waals fluid, aw is the attraction constant, bw the excluded volume per particle, and Pcr, ncr, kTcr are the critical pressure, number density and thermal energy k_B·T_c. With ρ = density/ncr, tau = T/T_c and kap = ln(Λ³/bw)−1 (Λ is the thermal wavelength), the free energy density in units of Pcr is φ = (8/3)·tau·ρ·[ln(ρ/(3−ρ))+kap]−3ρ². The reduced chemical potential is μ = ∂φ/∂ρ.
-/

open Real

namespace CriticalExponentRelationsFromWidomHomogeneity

/-- The critical isotherm exponent satisfies 1 + 1/δ = 1/bb. -/
theorem one_add_inv_delta_eq_inv_field_exponent (bb deS : ℝ) (hbb : 0 < bb) (hne : 1 - bb ≠ 0) (hne1 : deS ≠ 0)
    (edeS : deS = bb / (1 - bb)) :
    1 + 1 / deS = 1 / bb := by
  subst edeS
  field_simp
  ring

/-- The product βδ equals the gap exponent bb/aa. -/
theorem beta_mul_delta_eq_gap_exponent (aa bb beS deS : ℝ) (haa : 0 < aa) (hbb : 0 < bb) (hne : 1 - bb ≠ 0)
    (ebeS : beS = (1 - bb) / aa) (edeS : deS = bb / (1 - bb)) :
    beS * deS = bb / aa := by
  subst edeS ebeS
  field_simp

/-- The sum β + γ equals the gap exponent bb/aa. -/
theorem beta_add_gamma_eq_gap_exponent (aa bb beS gaS : ℝ) (haa : 0 < aa) (hbb : 0 < bb) (ebeS : beS = (1 - bb) / aa)
    (egaS : gaS = (2 * bb - 1) / aa) :
    beS + gaS = bb / aa := by
  subst egaS ebeS
  ring

/-- The exponents given by aa and bb satisfy the Widom relation γ = β(δ − 1). -/
theorem widom_relation (aa bb beS deS gaS : ℝ) (haa : 0 < aa) (hbb : 0 < bb) (hne : 1 - bb ≠ 0)
    (ebeS : beS = (1 - bb) / aa) (edeS : deS = bb / (1 - bb))
    (egaS : gaS = (2 * bb - 1) / aa) :
    gaS = beS * (deS - 1) := by
  subst egaS edeS ebeS
  field_simp
  ring

/-- The exponents given by aa and bb satisfy the Rushbrooke relation α + 2β + γ = 2. -/
theorem rushbrooke_relation (aa bb alS beS gaS : ℝ) (haa : 0 < aa) (hbb : 0 < bb) (ealS : alS = 2 - 1 / aa)
    (ebeS : beS = (1 - bb) / aa) (egaS : gaS = (2 * bb - 1) / aa) :
    alS + 2 * beS + gaS = 2 := by
  subst egaS ebeS ealS
  ring

/-- The exponents given by aa and bb satisfy the Griffiths relation α + β(1 + δ) = 2. -/
theorem griffiths_relation (aa bb alS beS deS : ℝ) (haa : 0 < aa) (hbb : 0 < bb) (hne : 1 - bb ≠ 0)
    (ealS : alS = 2 - 1 / aa) (ebeS : beS = (1 - bb) / aa) (edeS : deS = bb / (1 - bb)) :
    alS + beS * (1 + deS) = 2 := by
  subst edeS ebeS ealS
  field_simp
  ring

/-- For any positive values of the four exponents, the Rushbrooke residual α + 2β + γ − 2 minus the Widom residual γ − β(δ − 1) equals the Griffiths residual α + β(1 + δ) − 2. -/
theorem rushbrooke_residual_sub_widom_residual_eq_griffiths_residual (s1 s2 s3 s4 : ℝ) (hs1 : 0 < s1) (hs2 : 0 < s2) (hs3 : 0 < s3) (hs4 : 0 < s4) :
    s1 + 2 * s2 + s3 - 2 - (s3 - s2 * (s4 - 1)) = s1 + s2 * (1 + s4) - 2 := by
  ring

/-- The scaling exponent aa of the reduced temperature equals 1/(2β + γ). -/
theorem temperature_exponent_from_beta_gamma (aa bb beS gaS : ℝ) (haa : 0 < aa) (hbb : 0 < bb) (hne : 2 * beS + gaS ≠ 0)
    (ebeS : beS = (1 - bb) / aa) (egaS : gaS = (2 * bb - 1) / aa) :
    1 / (2 * beS + gaS) = aa := by
  subst egaS ebeS
  field_simp
  ring

/-- The scaling exponent bb of the ordering field equals (β + γ)/(2β + γ). -/
theorem field_exponent_from_beta_gamma (aa bb beS gaS : ℝ) (haa : 0 < aa) (hbb : 0 < bb) (hne : 2 * beS + gaS ≠ 0)
    (ebeS : beS = (1 - bb) / aa) (egaS : gaS = (2 * bb - 1) / aa) :
    (beS + gaS) / (2 * beS + gaS) = bb := by
  subst egaS ebeS
  field_simp
  ring

/-- The critical isotherm exponent δ equals 1 + γ/β. -/
theorem delta_from_beta_gamma (aa bb beS deS gaS : ℝ) (haa : 0 < aa) (hbb : 0 < bb) (hne : 1 - bb ≠ 0) (hne1 : beS ≠ 0)
    (ebeS : beS = (1 - bb) / aa) (edeS : deS = bb / (1 - bb))
    (egaS : gaS = (2 * bb - 1) / aa) :
    1 + gaS / beS = deS := by
  subst egaS edeS ebeS
  field_simp
  ring

/-- With the van der Waals critical values Pcr = aw/(27·bw²), ncr = 1/(3·bw) and kTcr = 8·aw/(27·bw), the compressibility factor Pcr/(ncr·kTcr) equals 3/8. -/
theorem van_der_waals_critical_compressibility_factor (aw bw Pcr kTcr ncr : ℝ) (haw : 0 < aw) (hbw : 0 < bw) (ePcr : Pcr = aw / (27 * bw ^ 2))
    (ekTcr : kTcr = 8 * aw / (27 * bw)) (encr : ncr = 1 / (3 * bw)) :
    Pcr / (ncr * kTcr) = 3 / 8 := by
  subst encr ekTcr ePcr
  field_simp

/-- At the critical density ρ = 1, and for positive tau and kap, the van der Waals expression for the reduced chemical potential μ minus that for the reduced free energy density φ equals 4·tau − 3. -/
theorem chemical_potential_sub_free_energy_at_critical_density (tau kap : ℝ) (htau : 0 < tau) (hkap : 0 < kap) :
    8 / 3 * tau * (log (1 / (3 - 1)) + 3 / (3 - 1) + kap) - 6 * 1 - (8 / 3 * tau * 1 * (log (1 / (3 - 1)) + kap) - 3 * 1 ^ 2) = 4 * tau - 3 := by
  ring

end CriticalExponentRelationsFromWidomHomogeneity
